import Mathlib

/-!
# Algebra of Fano's Chebyshev match to a parallel RC load

A resistance R with parallel capacitance C is matched losslessly to a resistor for 0≤ω≤ω_c. With Y the admittance seen from R, including C, put η = RY; the reflection coefficient is Γ = (1−η)/(1+η). In the first theorem, x = Re η and y = Im η.

The gain (delivered fraction of available power) is prescribed as K/(1+ε²Tₙ²(ω/ω_c)), with Tₙ the Chebyshev polynomial. Define a, b by sinh(na) = 1/ε and sinh(nb) = √(1−K)/ε. In the second theorem, x = sinh(na), y = sinh(nb) and t = Tₙ(ω/ω_c).

In the last three, n = 3, x = sinh(a), y = sinh(b), and s is the complex frequency divided by ω_c. Here Γ = −D_b/D_a; the monic cubic D_a has roots −x and −x/2 ± j(√3/2)√(1+x²), and D_b has y replacing x. The theorems take x, y, t, s real and positive.
-/

open Real

namespace AlgebraOfFanoSChebyshevMatch

/-- The gain 4 Re η/|1+η|² equals 1 − |Γ|², for η = x + jy with x and y positive. -/
theorem gain_eq_one_sub_reflection_sq (x y : ℝ) (hx : 0 < x) (hy : 0 < y) :
    4 * x / ((1 + x) ^ 2 + y ^ 2) = 1 - ((1 - x) ^ 2 + y ^ 2) / ((1 + x) ^ 2 + y ^ 2) := by
  field_simp
  ring

/-- With K = 1 − y²/x² and ε² = 1/x², one minus the equal-ripple gain K/(1+ε²t²), which is the squared reflection magnitude, equals (y²+t²)/(x²+t²). -/
theorem equal_ripple_reflection_sq (x y t : ℝ) (hx : 0 < x) (hy : 0 < y) (ht : 0 < t) :
    1 - (1 - y ^ 2 / x ^ 2) / (1 + t ^ 2 / x ^ 2) = (y ^ 2 + t ^ 2) / (x ^ 2 + t ^ 2) := by
  field_simp
  ring

/-- The third-order denominator D_a, written as the factor of the real pole times the factor of the conjugate pole pair, expands to s³ + 2xs² + (2x² + 3/4)s + x³ + 3x/4. -/
theorem third_order_denominator_expansion (x s : ℝ) (hx : 0 < x) (hs : 0 < s) :
    (s + x) * ((s + x / 2) ^ 2 + 3 * (1 + x ^ 2) / 4) = s ^ 3 + 2 * x * s ^ 2 + (2 * x ^ 2 + 3 / 4) * s + x ^ 3 + 3 * x / 4 := by
  ring

/-- At third order the difference D_a − D_b, the denominator of the normalised admittance η, equals (x−y)[2s(s+x+y) + P], where P = x² + xy + y² + 3/4. -/
theorem third_order_polynomial_difference (x y s : ℝ) (hx : 0 < x) (hy : 0 < y) (hs : 0 < s) :
    (s + x) * (s ^ 2 + x * s + x ^ 2 + 3 / 4) - (s + y) * (s ^ 2 + y * s + y ^ 2 + 3 / 4) = (x - y) * (2 * s * (s + x + y) + x ^ 2 + x * y + y ^ 2 + 3 / 4) := by
  ring

/-- At third order the sum D_a + D_b, the numerator of the normalised admittance η, equals s[2s(s+x+y) + P] + M(s+x+y), where P = x² + xy + y² + 3/4 and M = x² − xy + y² + 3/4. -/
theorem third_order_polynomial_sum (x y s : ℝ) (hx : 0 < x) (hy : 0 < y) (hs : 0 < s) :
    (s + x) * (s ^ 2 + x * s + x ^ 2 + 3 / 4) + (s + y) * (s ^ 2 + y * s + y ^ 2 + 3 / 4) = s * (2 * s * (s + x + y) + x ^ 2 + x * y + y ^ 2 + 3 / 4) + (x ^ 2 - x * y + y ^ 2 + 3 / 4) * (s + x + y) := by
  ring

end AlgebraOfFanoSChebyshevMatch
